import Mathlib

/-!
# Conductivity of a thin metal film in a four-beam model

A metal film fills the space between its surfaces at z = 0 and z = d and carries current along the film in a weak, uniform, static field. Its electrons have mean free path lam and only four directions of motion, with velocity component ±u times their speed along z. Each surface reflects a fraction p of them specularly and the rest diffusely. The deviation from equilibrium of the electrons moving towards z = 0, divided by its bulk value, is hm. Ab is the fraction of the bulk deviation that is missing in a beam just leaving a surface. The ratio x = d/(u·lam) measures the thickness. Fx is the conductivity averaged over the thickness, divided by the bulk conductivity, and Nx is the numerator of Fx over the denominator x·(1 − p·exp(−x)).
-/

open Real

namespace ConductivityOfAThinMetalFilm

/-- The exponential profile hm of the beam moving towards the surface z = 0 satisfies the Boltzmann equation −u·lam·dhm/dz = 1 − hm. -/
theorem downward_beam_satisfies_boltzmann_equation (z d lam u p Ab hm : ℝ) (hz : 0 < z) (hd : 0 < d) (hlam : 0 < lam) (hu : 0 < u)
    (hp : 0 < p) (hne : 1 - p * exp ((-d) / (u * lam)) ≠ 0)
    (eAb : Ab = (1 - p) / (1 - p * exp ((-d) / (u * lam))))
    (ehm : hm = 1 - Ab * exp ((-(d - z)) / (u * lam))) :
    (-u) * lam * deriv (fun z ↦ 1 - (1 - p) / (1 - p * exp ((-d) / (u * lam))) * exp ((-(d - z)) / (u * lam))) z = 1 - hm := by
  subst ehm eAb
  have hder : HasDerivAt (fun z ↦ 1 - (1 - p) / (1 - p * exp ((-d) / (u * lam))) * exp ((-(d - z)) / (u * lam))) _ z :=
    ((((hasDerivAt_id' _).const_sub d).fun_neg.div_const (u * lam)).exp.const_mul ((1 - p) / (1 - p * exp ((-d) / (u * lam))))).const_sub 1
  rw [hder.deriv]
  field_simp
  ring

/-- The conductivity ratio Fx equals Nx divided by x·(1 − p·exp(−x)). -/
theorem conductivity_ratio_over_common_denominator (x p Fx Nx : ℝ) (hx : 0 < x) (hp : 0 < p) (hne : x * (1 - p * exp (-x)) ≠ 0)
    (eFx : Fx = 1 - (1 - p) * (1 - exp (-x)) / (x * (1 - p * exp (-x))))
    (eNx : Nx = x * (1 - p * exp (-x)) - (1 - p) * (1 - exp (-x))) :
    Fx = Nx / (x * (1 - p * exp (-x))) := by
  subst eNx eFx
  grind

/-- The derivative of the numerator Nx with respect to x is zero at x = 0. -/
theorem conductivity_numerator_deriv_zero_at_zero_thickness (p : ℝ) (hp : 0 < p) :
    deriv (fun x ↦ x * (1 - p * exp (-x)) - (1 - p) * (1 - exp (-x))) 0 = 0 := by
  have hder : HasDerivAt (fun x ↦ x * (1 - p * exp (-x)) - (1 - p) * (1 - exp (-x))) _ 0 :=
    ((hasDerivAt_id' _).fun_mul (((hasDerivAt_id' _).fun_neg.exp.const_mul p).const_sub 1)).fun_sub (((hasDerivAt_id' _).fun_neg.exp.const_sub 1).const_mul (1 - p))
  rw [hder.deriv]
  norm_num

end ConductivityOfAThinMetalFilm
